import Mathlib

/-!
# Oxide growth and thickness deficit in a stack of silicon wafers

Coaxial silicon wafers of radius R, separated by gaps of width s, oxidise in steam that enters at the rim. Oxidant dissolves at the oxide surface with concentration Sx, crosses the oxide quasi-steadily with diffusivity D and reacts at the silicon interface, where its concentration is ci, at the rate k·ci per area. n is the number of water molecules used per volume of oxide grown. In the first two theorems x is the local oxide thickness.

In the third, x is the thickness at the wafer edge, b the uniform initial thickness and A = 2·D/k. For weak steam depletion, the oxide at radius r < R is thinner than at the edge by q·(x − b)/(2·x + A) to first order. Here q = D·H·(R² − r²)/(s·Dg), with Dg the diffusivity of steam in the gas and H the ratio of Sx to the steam concentration in the gas.
-/

open Real

namespace OxideGrowthAndThicknessDeficitIn

/-- With the interface concentration ci = Sx/(1 + k·x/D), the reaction rate at the silicon equals the diffusive flux of oxidant through the oxide. -/
theorem interface_reaction_rate_eq_diffusion_flux (x D k Sx ci : ℝ) (hx : 0 < x) (hD : 0 < D) (hk : 0 < k) (hSx : 0 < Sx)
    (eci : ci = Sx / (1 + k * x / D)) :
    k * ci = D * (Sx - ci) / x := by
  subst eci
  field_simp
  ring

/-- For the same interface concentration, the oxide growth rate k·ci/n equals 2·D·Sx/n divided by 2·x + 2·D/k. -/
theorem oxide_growth_rate_eq_linear_parabolic_form (x n D k Sx ci : ℝ) (hx : 0 < x) (hn : 0 < n) (hD : 0 < D) (hk : 0 < k) (hSx : 0 < Sx)
    (eci : ci = Sx / (1 + k * x / D)) :
    k * ci / n = 2 * D * Sx / n / (2 * x + 2 * D / k) := by
  subst eci
  field_simp
  ring

/-- The first-order thickness deficit relative to the edge equals q/2 times the factor 1 − (A + 2·b)/(2·x + A). -/
theorem thickness_deficit_eq_half_q_mul_factor (x A b q : ℝ) (hx : 0 < x) (hA : 0 < A) (hb : 0 < b) (hq : 0 < q) :
    q * (x - b) / (2 * x + A) = q / 2 * (1 - (A + 2 * b) / (2 * x + A)) := by
  field_simp
  ring

end OxideGrowthAndThicknessDeficitIn
